import Mathlib

/-!
# Thermal noise of a PMOS current-source load in the linear region

A long-channel PMOS load is in strong inversion, with constant mobility μ, uniform threshold and holes at the lattice temperature T. The symbol v is the source-drain voltage, V0 the gate overdrive (both positive), and b = μ·Cox·W/L, with oxide capacitance per area Cox, channel width W and length L. In the linear region, v < V0, the drain current is I = b·(V0·v − v²/2), and eta = 1 − v/V0 is the hole charge per area at the drain relative to that at the source.

The one-sided low-frequency thermal noise density of the drain current is S = 4kT·gam·b·V0, where k is Boltzmann's constant and b·V0 the zero-bias channel conductance. The noise factor gam = (2/3)(1 + eta + eta²)/(1 + eta) is taken as given. At fixed I and v, S = 4kT·(I/v)·Φ with Φ = 2·gam/(1 + eta).
-/

open Real

namespace ThermalNoiseOfAPmosCurrent

/-- The output conductance, the derivative of the linear-region drain current with respect to the source-drain voltage v at fixed overdrive, is b·(V0 − v). -/
theorem output_conductance_in_linear_region (v b V0 : ℝ) (hv : 0 < v) (hb : 0 < b) (hV0 : 0 < V0) :
    deriv (fun v ↦ b * (V0 * v - v ^ 2 / 2)) v = b * (V0 - v) := by
  have hder : HasDerivAt (fun v ↦ b * (V0 * v - v ^ 2 / 2)) _ v :=
    (((hasDerivAt_id' _).const_mul V0).fun_sub (((hasDerivAt_id' _).fun_pow 2).div_const 2)).const_mul b
  rw [hder.deriv]
  ring

/-- The transconductance, the derivative of the linear-region drain current with respect to the overdrive V0 at fixed source-drain voltage, is b·v. -/
theorem transconductance_in_linear_region (v b V0 : ℝ) (hv : 0 < v) (hb : 0 < b) (hV0 : 0 < V0) :
    deriv (fun V0 ↦ b * (V0 * v - v ^ 2 / 2)) V0 = b * v := by
  have hder : HasDerivAt (fun V0 ↦ b * (V0 * v - v ^ 2 / 2)) _ V0 :=
    (((hasDerivAt_id' _).mul_const v).sub_const (v ^ 2 / 2)).const_mul b
  rw [hder.deriv]
  ring

/-- For eta > 0, the noise factor gam minus the drain-to-source charge ratio eta equals (1 − eta)(2 + eta)/(3(1 + eta)). -/
theorem noise_factor_minus_charge_ratio (eta gam : ℝ) (heta : 0 < eta) (egam : gam = 2 / 3 * (1 + eta + eta ^ 2) / (1 + eta)) :
    gam - eta = (1 - eta) * (2 + eta) / (3 * (1 + eta)) := by
  subst egam
  field_simp
  ring

/-- For eta > 0, the noise factor at fixed drain current and source-drain voltage, Φ = 2·gam/(1 + eta), equals (4/3)·(1 − eta/(1 + eta)²). -/
theorem noise_factor_at_fixed_current_and_drop (eta gam : ℝ) (heta : 0 < eta) (egam : gam = 2 / 3 * (1 + eta + eta ^ 2) / (1 + eta)) :
    gam * 2 / (1 + eta) = 4 / 3 * (1 - eta / (1 + eta) ^ 2) := by
  subst egam
  field_simp
  ring

/-- For eta > 0, the term eta/(1 + eta)², which is subtracted inside the bracket of Φ, has the derivative (1 − eta)/(1 + eta)³ with respect to eta. -/
theorem derivative_of_noise_reduction_term (eta : ℝ) (heta : 0 < eta) :
    deriv (fun eta ↦ eta / (1 + eta) ^ 2) eta = (1 - eta) / (1 + eta) ^ 3 := by
  have hder : HasDerivAt (fun eta ↦ eta / (1 + eta) ^ 2) _ eta :=
    (hasDerivAt_id' _).fun_div (((hasDerivAt_id' _).const_add 1).fun_pow 2) (by positivity)
  rw [hder.deriv]
  field_simp
  ring

end ThermalNoiseOfAPmosCurrent
